import Mathlib

/-!
# Fields and phase in a bilayer Bragg mirror with refraction

A plane wave of vacuum wavenumber kk strikes, at grazing angle θ, a stack of alternating homogeneous, lossless, nonmagnetic layers A and B with flat, sharp interfaces. In a layer of refractive index n, ww = √(n² − cos²θ) is the normal wavenumber divided by kk; eta is 1 for TE and n² for TM polarisation. At depth zz below the layer's top, u is the amplitude of the electric (TE) or magnetic (TM) field perpendicular to the plane of incidence, and v = (du/dzz)/(kk·eta). Both are continuous across interfaces; u0 and v0 are their values at the layer's top. In layers A and B, ww equals wa and wb, and ww/eta equals YA and YB. Layer A occupies the fraction gg of the period d, so one passage through a period adds the phase kk·d·W, with W = gg·wa + (1 − gg)·wb. All theorem variables are taken real and positive.
-/

open Real

namespace FieldsAndPhaseInABilayer

/-- For the field u = u0·cos(kk·ww·zz) + (v0·eta/ww)·sin(kk·ww·zz) in a layer, the scaled derivative v = (du/dzz)/(kk·eta) equals −(ww/eta)·u0·sin(kk·ww·zz) + v0·cos(kk·ww·zz). -/
theorem scaled_field_derivative_in_layer (u0 v0 kk ww eta zz : ℝ) (hu0 : 0 < u0) (hv0 : 0 < v0) (hkk : 0 < kk) (hww : 0 < ww)
    (heta : 0 < eta) (hzz : 0 < zz) :
    deriv (fun zz ↦ u0 * cos (kk * ww * zz) + v0 * eta / ww * sin (kk * ww * zz)) zz / (kk * eta) = (-(ww / eta)) * u0 * sin (kk * ww * zz) + v0 * cos (kk * ww * zz) := by
  have hder : HasDerivAt (fun zz ↦ u0 * cos (kk * ww * zz) + v0 * eta / ww * sin (kk * ww * zz)) _ zz :=
    (((hasDerivAt_id' _).const_mul (kk * ww)).cos.const_mul u0).fun_add (((hasDerivAt_id' _).const_mul (kk * ww)).sin.const_mul (v0 * eta / ww))
  rw [hder.deriv]
  field_simp

/-- Inside a layer, these expressions for u and v satisfy dv/dzz = −(kk·ww²/eta)·u. -/
theorem derivative_of_v_proportional_to_field (u0 v0 kk ww eta zz : ℝ) (hu0 : 0 < u0) (hv0 : 0 < v0) (hkk : 0 < kk) (hww : 0 < ww)
    (heta : 0 < eta) (hzz : 0 < zz) :
    deriv (fun zz ↦ (-(ww / eta)) * u0 * sin (kk * ww * zz) + v0 * cos (kk * ww * zz)) zz = (-kk) * ww ^ 2 / eta * (u0 * cos (kk * ww * zz) + v0 * eta / ww * sin (kk * ww * zz)) := by
  have hder : HasDerivAt (fun zz ↦ (-(ww / eta)) * u0 * sin (kk * ww * zz) + v0 * cos (kk * ww * zz)) _ zz :=
    (((hasDerivAt_id' _).const_mul (kk * ww)).sin.const_mul ((-(ww / eta)) * u0)).fun_add (((hasDerivAt_id' _).const_mul (kk * ww)).cos.const_mul v0)
  rw [hder.deriv]
  field_simp
  ring

/-- The reflection amplitude r = (YB − YA)/(YB + YA) for a wave passing from B into A satisfies the continuity condition YB·(1 − r) = YA·(1 + r), where 1 + r is the transmitted amplitude. -/
theorem reflection_amplitude_satisfies_interface_continuity (YA YB : ℝ) (hYA : 0 < YA) (hYB : 0 < YB) :
    YB * (1 - (YB - YA) / (YB + YA)) = YA * (1 + (YB - YA) / (YB + YA)) := by
  field_simp
  ring

/-- The square of the thickness-weighted mean W of wa and wb equals the thickness-weighted mean of wa² and wb² minus gg·(1 − gg)·(wa − wb)². -/
theorem square_of_mean_normal_wavenumber (wa wb gg : ℝ) (hwa : 0 < wa) (hwb : 0 < wb) (hgg : 0 < gg) :
    (gg * wa + (1 - gg) * wb) ^ 2 = gg * wa ^ 2 + (1 - gg) * wb ^ 2 - gg * (1 - gg) * (wa - wb) ^ 2 := by
  ring

end FieldsAndPhaseInABilayer
